import Mathlib

/-!
# Seltzer coefficients of the field shift for a Dirac s electron in a uniformly charged nucleus

A Dirac ns₁/₂ electron (mass m, binding energy B) is bound to an infinitely heavy, uniformly charged sphere of radius R and charge Ze. Write s = Zα, eta = mcR/ħ, b = BR/(ħc), u = 3s/2 − b, v = u + 2·eta and x = r/R. Inside, the large and small radial components obey dg/dx = (v − sx²/2)f and df/dx + 2f/x = −(u − sx²/2)g. The expansions g = g(0)(1 + p1·x² + p2·x⁴ + …) and f = g(0)(q0·x + q1·x³ + …) give the recurrence relations assumed below. The density, proportional to g² + f², is ρ₀(1 + a₂r² + a₄r⁴ + …). To first order, changes δ⟨r²ᵏ⟩ of the nuclear charge moments shift the level by ΣCₖδ⟨r²ᵏ⟩, with Seltzer ratios C₂/C₁ = 3a₂/10 and C₃/C₁ = a₄/7. "Leading order" means eta = b = 0.
-/

open Real

namespace SeltzerCoefficientsOfTheFieldShift

/-- The recurrence relations for q0, p1 and q1 give q1 = u²v/30 + s/10 for the coefficient of x³ in f/g(0). -/
theorem small_component_cubic_coefficient (u v s q0 p1 q1 : ℝ) (hu : 0 < u) (hv : 0 < v) (hs : 0 < s) (eq0 : q0 = (-u) / 3)
    (ep1 : p1 = v * q0 / 2) (eq1 : q1 = ((-u) * p1 + s / 2) / 5) :
    q1 = u ^ 2 * v / 30 + s / 10 := by
  subst eq1 ep1 eq0
  ring

/-- The recurrence relations up to p2 give p2 = u²v²/120 + sv/40 + su/24 for the coefficient of x⁴ in g/g(0). -/
theorem large_component_quartic_coefficient (u v s q0 p1 q1 p2 : ℝ) (hu : 0 < u) (hv : 0 < v) (hs : 0 < s) (eq0 : q0 = (-u) / 3)
    (ep1 : p1 = v * q0 / 2) (eq1 : q1 = ((-u) * p1 + s / 2) / 5)
    (ep2 : p2 = (v * q1 - s / 2 * q0) / 4) :
    p2 = u ^ 2 * v ^ 2 / 120 + s * v / 40 + s * u / 24 := by
  subst ep2 eq1 ep1 eq0
  ring

/-- With v = u + 2·eta, the expression −uv/3 + u²/9 for the density coefficient a₂R² equals −(2/9)·u·(u + 3·eta). -/
theorem density_quadratic_coefficient_factored (u eta : ℝ) (hu : 0 < u) (heta : 0 < eta) :
    (-u) * (u + 2 * eta) / 3 + u ^ 2 / 9 = (-2) / 9 * u * (u + 3 * eta) := by
  ring

/-- At zero binding energy (n → ∞), where u = 3s/2 and v = 3s/2 + 2·eta, the expression −uv/3 + u²/9 for a₂R² equals −s²/2 − s·eta. -/
theorem density_quadratic_coefficient_at_zero_binding (s eta : ℝ) (hs : 0 < s) (heta : 0 < eta) :
    (-(3 * s / 2)) * (3 * s / 2 + 2 * eta) / 3 + (3 * s / 2) ^ 2 / 9 = (-s ^ 2) / 2 - s * eta := by
  ring

/-- At leading order, where u = v = 3s/2, the expression (3/10)(−uv/3 + u²/9) for R²·C₂/C₁ equals −(3/20)s². -/
theorem seltzer_ratio_c2_c1_leading_order (s : ℝ) (hs : 0 < s) :
    3 / 10 * ((-(3 * s / 2)) * (3 * s / 2) / 3 + (3 * s / 2) ^ 2 / 9) = (-3) / 20 * s ^ 2 := by
  ring

/-- At leading order, where u = v = 3s/2, the expression [(2u²v² − u³v)/45 + s(u + 3v)/60]/7 for R⁴·C₃/C₁ equals (s²/70)(1 + 9s²/8). -/
theorem seltzer_ratio_c3_c1_leading_order (s : ℝ) (hs : 0 < s) :
    ((2 * (3 * s / 2) ^ 2 * (3 * s / 2) ^ 2 - (3 * s / 2) ^ 3 * (3 * s / 2)) / 45 + s * (3 * s / 2 + 3 * (3 * s / 2)) / 60) / 7 = s ^ 2 / 70 * (1 + 9 * s ^ 2 / 8) := by
  ring

/-- Take a₂R² = −uv/3 + u²/9 as a function of the scaled binding energy b. Its relative deviation from the value at zero binding, 1 − a₂(b)/a₂(0), equals b(3s + 3·eta − b)/[(3s/2)(3s/2 + 3·eta)]. -/
theorem density_quadratic_coefficient_relative_change_with_binding (s eta b : ℝ) (hs : 0 < s) (heta : 0 < eta) (hb : 0 < b)
    (hne : (-s ^ 2) / 2 - s * eta ≠ 0) :
    1 - ((-(3 * s / 2 - b)) * (3 * s / 2 - b + 2 * eta) / 3 + (3 * s / 2 - b) ^ 2 / 9) / ((-s ^ 2) / 2 - s * eta) = b * (3 * s + 3 * eta - b) / (3 * s / 2 * (3 * s / 2 + 3 * eta)) := by
  grind

end SeltzerCoefficientsOfTheFieldShift
